import Mathlib

/-!
# Linear extrapolation of the MOSFET threshold under mobility attenuation

A long n-channel MOSFET, inverted from source to drain, carries a drift current at a fixed small drain voltage V_d. One mobility μ₀/(1 + th·x) describes the whole channel. Here x = V_g − V_t − V_d/2 is the mean overdrive, with gate voltage V_g and constant threshold voltage V_t, and th is the attenuation coefficient. Without series resistance the drain current is kk·x/(1 + th·x), where kk = β·V_d and β is the gain factor μ₀·C_ox·W/L (oxide capacitance per area C_ox, channel width W, channel length L). The value of x at the point of tangency is x0.

With series resistance, rr is the total resistance, half at the source and half at the drain. Then dv is the drain voltage V_d and x the mean overdrive, both taken at the terminals, bb is β, and ir is the drain current.
-/

open Real

namespace LinearExtrapolationOfTheMosfetThreshold

/-- The derivative of the drain current with respect to the mean overdrive, which is the transconductance at fixed drain voltage, equals kk/(1 + th·x)². -/
theorem transconductance_eq (x th kk : ℝ) (hx : 0 < x) (hth : 0 < th) (hkk : 0 < kk) :
    deriv (fun x ↦ kk * x / (1 + th * x)) x = kk / (1 + th * x) ^ 2 := by
  have hder : HasDerivAt (fun x ↦ kk * x / (1 + th * x)) _ x :=
    ((hasDerivAt_id' _).const_mul kk).fun_div (((hasDerivAt_id' _).const_mul th).const_add 1) (by positivity)
  rw [hder.deriv]
  ring

/-- The tangent to the drain current curve at the mean overdrive x0 reaches zero current at the mean overdrive −th·x0². -/
theorem tangent_zero_eq_neg_theta_mul_sq (x0 th kk : ℝ) (hx0 : 0 < x0) (hth : 0 < th) (hkk : 0 < kk)
    (hne : deriv (fun x ↦ kk * x / (1 + th * x)) x0 ≠ 0) :
    x0 - kk * x0 / (1 + th * x0) / deriv (fun x ↦ kk * x / (1 + th * x)) x0 = (-th) * x0 ^ 2 := by
  have hder : HasDerivAt (fun x ↦ kk * x / (1 + th * x)) _ x0 :=
    ((hasDerivAt_id' _).const_mul kk).fun_div (((hasDerivAt_id' _).const_mul th).const_add 1) (by positivity)
  rw [hder.deriv]
  field_simp
  ring

/-- The drain current expression with th replaced by th + bb·rr satisfies the channel equation in which the drain voltage is reduced by the drop ir·rr across the series resistance. -/
theorem series_resistance_current_satisfies_channel_equation (x th dv bb rr ir : ℝ) (hx : 0 < x) (hth : 0 < th) (hdv : 0 < dv) (hbb : 0 < bb)
    (hrr : 0 < rr) (eir : ir = bb * dv * x / (1 + (th + bb * rr) * x)) :
    ir * (1 + th * x) = bb * x * (dv - ir * rr) := by
  subst eir
  field_simp
  ring

end LinearExtrapolationOfTheMosfetThreshold
